import Mathlib

/-!
# Core polarisation by two valence electrons: field energy and the adiabatic resonance line

Two valence electrons polarise a core, modelled as an oscillator of frequency Ω and static polarisability A (atomic units). Fs is the field strength at the core, and mu the core's dipole moment along the field. In a solvable model the electrons are harmonically bound and repel through a dipole term, and each electron's field r/r³ at the core is replaced by kp·r. ws is the squared frequency of their symmetric mode without core coupling. With u = 1/Ω², the ¹S → ¹P resonance line (the lower coupled mode) has squared frequency

w = 2(ws−2A·kp²)/(1+ws·u+√((1−ws·u)²+8A·kp²·u))

and oscillator strength

f = 2(1−kp·b)²/(1+2kp²·b²·u/A),

where b = A/(1−w·u) is the core's dynamic polarisability at the line. These formulas are taken as given. The factors 0 in the theorems stand for u = 0, the adiabatic case.
-/

open Real

namespace CorePolarisationByTwoValenceElectrons

/-- The potential energy mu²/(2A) − mu·Fs of the core in the field equals that of an oscillator displaced to the dipole moment A·Fs, plus the shift −A·Fs²/2. -/
theorem core_energy_in_field_completed_square (A mu Fs : ℝ) (hA : 0 < A) (hmu : 0 < mu) (hFs : 0 < Fs) :
    mu ^ 2 / (2 * A) - mu * Fs = (mu - A * Fs) ^ 2 / (2 * A) - A * Fs ^ 2 / 2 := by
  field_simp
  ring

/-- Evaluated at 1/Ω² = 0, the expression for the squared resonance frequency equals the adiabatic value ws − 2A·kp². -/
theorem resonance_frequency_squared_in_adiabatic_case (A kp ws : ℝ) (hA : 0 < A) (hkp : 0 < kp) (hws : 0 < ws)
    (hne : 1 + ws * 0 + √((1 - ws * 0) ^ 2 + 8 * A * kp ^ 2 * 0) ≠ 0) :
    2 * (ws - 2 * A * kp ^ 2) / (1 + ws * 0 + √((1 - ws * 0) ^ 2 + 8 * A * kp ^ 2 * 0)) = ws - 2 * A * kp ^ 2 := by
  norm_num

/-- Evaluated at 1/Ω² = 0, the expression for the oscillator strength of the resonance line equals 2(1 − A·kp)², twice the square of the static screening factor. -/
theorem oscillator_strength_in_adiabatic_case (A kp ws : ℝ) (hA : 0 < A) (hkp : 0 < kp) (hws : 0 < ws)
    (hne : 1 + 2 * kp ^ 2 * (A / (1 - 2 * (ws - 2 * A * kp ^ 2) / (1 + ws * 0 + √((1 - ws * 0) ^ 2 + 8 * A * kp ^ 2 * 0)) * 0)) ^ 2 * 0 / A ≠ 0)
    (hne1 : 1 - 2 * (ws - 2 * A * kp ^ 2) / (1 + ws * 0 + √((1 - ws * 0) ^ 2 + 8 * A * kp ^ 2 * 0)) * 0 ≠ 0)
    (hne2 : 1 + ws * 0 + √((1 - ws * 0) ^ 2 + 8 * A * kp ^ 2 * 0) ≠ 0) :
    2 * (1 - kp * (A / (1 - 2 * (ws - 2 * A * kp ^ 2) / (1 + ws * 0 + √((1 - ws * 0) ^ 2 + 8 * A * kp ^ 2 * 0)) * 0))) ^ 2 / (1 + 2 * kp ^ 2 * (A / (1 - 2 * (ws - 2 * A * kp ^ 2) / (1 + ws * 0 + √((1 - ws * 0) ^ 2 + 8 * A * kp ^ 2 * 0)) * 0)) ^ 2 * 0 / A) = 2 * (1 - A * kp) ^ 2 := by
  ring

end CorePolarisationByTwoValenceElectrons
